import Mathlib

/-!
# Current transient of two leaky dielectric layers after a voltage step

Two uniform layers, 1 and 2, lie in series between metal electrodes. Their permittivities, ohmic conductivities and thicknesses are positive and constant. Both layers are free of field until a voltage step at time zero; afterwards the constant voltage w drops entirely across them.

Layer 1 has absolute permittivity b1, conductivity s1, thickness h1, capacitance per area x1 = b1/h1 and conductance per area g1 = s1/h1; b2, s2, h2, x2 and g2 are the same quantities for layer 2. The time since the step is t, and Tr is the Maxwell–Wagner relaxation time. The series capacitance per area is ci. At time t, vv is the voltage across layer 1, w − vv that across layer 2, and jj the total current density, the sum of displacement and conduction current, written for layer 1.
-/

open Real

namespace CurrentTransientOfTwoLeakyDielectric

/-- The Maxwell–Wagner time, the summed capacitances per area divided by the summed conductances per area, equals (b1·h2 + b2·h1)/(s1·h2 + s2·h1) in terms of permittivities, conductivities and thicknesses. -/
theorem maxwell_wagner_time_from_layer_properties (b1 b2 s1 s2 h1 h2 : ℝ) (hb1 : 0 < b1) (hb2 : 0 < b2) (hs1 : 0 < s1) (hs2 : 0 < s2)
    (hh1 : 0 < h1) (hh2 : 0 < h2) :
    (b1 / h1 + b2 / h2) / (s1 / h1 + s2 / h2) = (b1 * h2 + b2 * h1) / (s1 * h2 + s2 * h1) := by
  field_simp

/-- For the exponentially relaxing layer voltage vv, the total current density at any time t > 0 is the series capacitance per area times the sum of the two layer voltages, each multiplied by its layer's ratio of conductance to capacitance. -/
theorem current_density_eq_series_capacitance_mul_weighted_voltages (x1 x2 g1 g2 w t ci Tr vv jj : ℝ) (hx1 : 0 < x1) (hx2 : 0 < x2) (hg1 : 0 < g1)
    (hg2 : 0 < g2) (hw : 0 < w) (ht : 0 < t) (eci : ci = x1 * x2 / (x1 + x2))
    (eTr : Tr = (x1 + x2) / (g1 + g2))
    (evv : vv = w * g2 / (g1 + g2) + w * (x2 / (x1 + x2) - g2 / (g1 + g2)) * exp ((-t) / Tr))
    (ejj : jj = x1 * deriv (fun t ↦ w * g2 / (g1 + g2) + w * (x2 / (x1 + x2) - g2 / (g1 + g2)) * exp ((-t) / ((x1 + x2) / (g1 + g2)))) t + g1 * vv) :
    jj = ci * (g1 / x1 * vv + g2 / x2 * (w - vv)) := by
  subst ejj evv eTr eci
  have hder : HasDerivAt (fun t ↦ w * g2 / (g1 + g2) + w * (x2 / (x1 + x2) - g2 / (g1 + g2)) * exp ((-t) / ((x1 + x2) / (g1 + g2)))) _ t :=
    (((hasDerivAt_id' _).fun_neg.div_const ((x1 + x2) / (g1 + g2))).exp.const_mul (w * (x2 / (x1 + x2) - g2 / (g1 + g2)))).const_add (w * g2 / (g1 + g2))
  rw [hder.deriv]
  field_simp
  ring

end CurrentTransientOfTwoLeakyDielectric
